import Mathlib

/-!
# Orbital energies with overlap in planar and Möbius π rings

A planar or Möbius ring has an even number of sites, each with one normalised p orbital and one π electron. In the theorems, a is the Coulomb integral α; b and s are the resonance integral β and overlap S of parallel neighbouring orbitals. More distant integrals are zero. The matrix A has elements c between neighbours (−c on an inverted bond) and zero elsewhere, where c = cos(π/N) for an evenly twisted ring of N sites and c = 1 otherwise. The Hamiltonian is a·I + b·A and the overlap matrix is I + s·A, so an eigenvalue x of A gives the orbital energy (a + b·x)/(1 + s·x). This formula is taken as a premise. The theorems are algebraic identities for s > 0 and x > 0; levels with x > 0 are doubly occupied when γ = b − a·s is negative and s < 1/2.
-/

open Real

namespace OrbitalEnergiesWithOverlapInPlanar

/-- For positive overlap s and positive eigenvalue x, the orbital energy (a + b·x)/(1 + s·x) equals the Coulomb integral a plus the shift γ·x/(1 + s·x), where γ = b − a·s. -/
theorem orbital_energy_eq_coulomb_integral_add_shift (s x a b : ℝ) (hs : 0 < s) (hx : 0 < x) :
    (a + b * x) / (1 + s * x) = a + (b - a * s) * x / (1 + s * x) := by
  field_simp
  ring

/-- For positive overlap s and positive eigenvalue x, the factor x/(1 + s·x) that multiplies γ in the orbital energy equals its zero-overlap value x, plus the first-order term −s·x², plus the exact remainder s²·x³/(1 + s·x). -/
theorem level_factor_eq_first_order_in_overlap_add_remainder (s x : ℝ) (hs : 0 < s) (hx : 0 < x) :
    x / (1 + s * x) = x - s * x ^ 2 + s ^ 2 * x ^ 3 / (1 + s * x) := by
  field_simp
  ring

end OrbitalEnergiesWithOverlapInPlanar
